import Mathlib

/-!
# Energy scales of electrons in optical-field emission

A laser field drives electrons out of a surface. An electron of mass m0 and charge −q0 is released at rest and feels the outward force q0·F0·cos θ, where the phase θ grows at the angular frequency w0 and F0 is the peak local field. The work function is p0, and a is the size of the release phase in radians, counted from the force peak. Image force and space charge are left out.

The ponderomotive energy, the cycle-averaged kinetic energy of the oscillation, is U = q0²F0²/(4·m0·w0²). It and the drift energy refer to a field that is uniform along the path. For a near field that decays outward as exp(−x/l0), with x the distance from the surface, l0 is the decay length.
-/

open Real

namespace EnergyScalesOfElectronsInOptical

/-- The square of the Keldysh parameter w0·√(2·m0·p0)/(q0·F0) equals the work function divided by twice the ponderomotive energy. -/
theorem keldysh_parameter_sq_eq_work_function_div_two_ponderomotive (m0 q0 F0 w0 p0 : ℝ) (hm0 : 0 < m0) (hq0 : 0 < q0) (hF0 : 0 < F0) (hw0 : 0 < w0)
    (hp0 : 0 < p0) :
    (w0 * √(2 * m0 * p0) / (q0 * F0)) ^ 2 = p0 / (2 * q0 ^ 2 * F0 ^ 2 / (4 * m0 * w0 ^ 2)) := by
  field_simp
  rw [Real.sq_sqrt (by positivity)]
  ring

/-- The kinetic energy of an electron with drift speed (q0·F0/(m0·w0))·|sin a| equals 2U·sin² a. -/
theorem drift_energy_eq_two_ponderomotive_mul_sin_sq (m0 q0 F0 w0 a : ℝ) (hm0 : 0 < m0) (hq0 : 0 < q0) (hF0 : 0 < F0) (hw0 : 0 < w0)
    (ha : 0 < a) :
    m0 / 2 * (q0 * F0 / (m0 * w0)) ^ 2 * (sin a) ^ 2 = 2 * (q0 ^ 2 * F0 ^ 2 / (4 * m0 * w0 ^ 2)) * (sin a) ^ 2 := by
  field_simp
  ring

/-- The energy q0·F0·l0, peak force times decay length, equals 4δU. Here δ = l0·m0·w0²/(q0·F0) is the ratio of the decay length to the quiver length q0·F0/(m0·w0²). -/
theorem near_field_energy_eq_four_length_ratio_mul_ponderomotive (m0 q0 F0 w0 l0 : ℝ) (hm0 : 0 < m0) (hq0 : 0 < q0) (hF0 : 0 < F0) (hw0 : 0 < w0)
    (hl0 : 0 < l0) :
    q0 * F0 * l0 = 4 * (l0 * m0 * w0 ^ 2 / (q0 * F0)) * (q0 ^ 2 * F0 ^ 2 / (4 * m0 * w0 ^ 2)) := by
  field_simp

end EnergyScalesOfElectronsInOptical
